import Mathlib

/-!
# Vacancy hopping in a temperature gradient: two sites and a three-site ring

An oxygen vacancy hops between sites 0 (rim), 1 (shoulder) and 2 (core) of a hot spot with fixed temperatures Tᵢ; βᵢ=1/(kTᵢ). The assumed rate from i to j is kij = νᵢⱼ·exp(−eo·βᵢ−ed·βⱼ), written k01, k10, etc., with symmetric prefactors νᵢⱼ. Here eo and ed are the parts of the activation energy supplied at origin and destination, Q=eo−ed is the heat of transport, and b0, b1 denote β₀, β₁. With occupation probabilities pᵢ, the net current from i to j is pᵢ·kij−pⱼ·kji.

With only sites 0 and 2, ptwo is p₂ at time t and pin its initial value. For the three-site ring, Ws0, Ws1, Ws2 are weights which, divided by their sum, give occupations. ua, ub, uc are uᵢ=pᵢ·exp(−Qβᵢ) for sites 0, 1, 2. n01, n12, n20 are the symmetric bond coefficients nij=νᵢⱼ·exp(−ed·(βᵢ+βⱼ)), so the current equals nij·(uᵢ−uⱼ).
-/

open Real

namespace VacancyHoppingInATemperatureGradient

/-- The Boltzmann factor of the hop from site 0 to site 1 equals exp[−E(β₀+β₁)/2 + Q(β₁−β₀)/2], with total activation energy E = eo + ed and heat of transport Q = eo − ed. -/
theorem hop_factor_in_activation_energy_and_heat_of_transport (b0 b1 eo ed : ℝ) (hb0 : 0 < b0) (hb1 : 0 < b1) (heo : 0 < eo) (hed : 0 < ed) :
    exp ((-eo) * b0 - ed * b1) = exp ((-(eo + ed)) * (b0 + b1) / 2 + (eo - ed) * (b1 - b0) / 2) := by
  ring

/-- The core occupation that relaxes exponentially from pin to k02/(k02 + k20) at the rate k02 + k20 satisfies the two-site master equation dp₂/dt = k02·(1 − p₂) − k20·p₂. -/
theorem two_site_relaxation_solves_master_equation (k20 k02 t pin ptwo : ℝ) (hk20 : 0 < k20) (hk02 : 0 < k02) (ht : 0 < t) (hpin : 0 < pin)
    (eptwo : ptwo = k02 / (k02 + k20) + (pin - k02 / (k02 + k20)) * exp ((-(k02 + k20)) * t)) :
    deriv (fun t ↦ k02 / (k02 + k20) + (pin - k02 / (k02 + k20)) * exp ((-(k02 + k20)) * t)) t = k02 * (1 - ptwo) - k20 * ptwo := by
  subst eptwo
  have hder : HasDerivAt (fun t ↦ k02 / (k02 + k20) + (pin - k02 / (k02 + k20)) * exp ((-(k02 + k20)) * t)) _ t :=
    (((hasDerivAt_id' _).const_mul (-(k02 + k20))).exp.const_mul (pin - k02 / (k02 + k20))).const_add (k02 / (k02 + k20))
  rw [hder.deriv]
  field_simp
  ring

/-- With the ring weights as unnormalised occupations, the net current from site 0 to site 1 equals the product of the rates around the loop 0→1→2→0 minus the product around the reverse loop. -/
theorem ring_current_01_eq_cycle_product_difference (k01 k10 k12 k21 k20 k02 Ws0 Ws1 : ℝ) (hk01 : 0 < k01) (hk10 : 0 < k10) (hk12 : 0 < k12)
    (hk21 : 0 < k21) (hk20 : 0 < k20) (hk02 : 0 < k02)
    (eWs0 : Ws0 = k10 * k20 + k12 * k20 + k21 * k10)
    (eWs1 : Ws1 = k01 * k21 + k02 * k21 + k20 * k01) :
    Ws0 * k01 - Ws1 * k10 = k01 * k12 * k20 - k10 * k21 * k02 := by
  subst eWs1 eWs0
  ring

/-- With the ring weights as unnormalised occupations, the net current from site 1 to site 2 equals the product of the rates around the loop 0→1→2→0 minus the product around the reverse loop. -/
theorem ring_current_12_eq_cycle_product_difference (k01 k10 k12 k21 k20 k02 Ws1 Ws2 : ℝ) (hk01 : 0 < k01) (hk10 : 0 < k10) (hk12 : 0 < k12)
    (hk21 : 0 < k21) (hk20 : 0 < k20) (hk02 : 0 < k02)
    (eWs1 : Ws1 = k01 * k21 + k02 * k21 + k20 * k01)
    (eWs2 : Ws2 = k02 * k12 + k01 * k12 + k10 * k02) :
    Ws1 * k12 - Ws2 * k21 = k01 * k12 * k20 - k10 * k21 * k02 := by
  subst eWs2 eWs1
  ring

/-- With the ring weights as unnormalised occupations, the net current from site 2 to site 0 equals the product of the rates around the loop 0→1→2→0 minus the product around the reverse loop. -/
theorem ring_current_20_eq_cycle_product_difference (k01 k10 k12 k21 k20 k02 Ws0 Ws2 : ℝ) (hk01 : 0 < k01) (hk10 : 0 < k10) (hk12 : 0 < k12)
    (hk21 : 0 < k21) (hk20 : 0 < k20) (hk02 : 0 < k02)
    (eWs0 : Ws0 = k10 * k20 + k12 * k20 + k21 * k10)
    (eWs2 : Ws2 = k02 * k12 + k01 * k12 + k10 * k02) :
    Ws2 * k20 - Ws0 * k02 = k01 * k12 * k20 - k10 * k21 * k02 := by
  subst eWs2 eWs0
  ring

/-- On the three-site ring, the sum over sites of uᵢ times the net current out of site i equals the sum over the three bonds of nij·(uᵢ − uⱼ)². -/
theorem ring_weighted_outflow_eq_sum_of_bond_squares (n01 n12 n20 ua ub uc : ℝ) (hn01 : 0 < n01) (hn12 : 0 < n12) (hn20 : 0 < n20)
    (hua : 0 < ua) (hub : 0 < ub) (huc : 0 < uc) :
    ua * (n01 * (ua - ub) + n20 * (ua - uc)) + ub * (n01 * (ub - ua) + n12 * (ub - uc)) + uc * (n12 * (uc - ub) + n20 * (uc - ua)) = n01 * (ua - ub) ^ 2 + n12 * (ub - uc) ^ 2 + n20 * (uc - ua) ^ 2 := by
  ring

end VacancyHoppingInATemperatureGradient
